import Mathlib

/-!
# Time reversal and the odd current in a noisy RLC circuit

A dc voltage vs drives a series resistor rs, inductor l and capacitor cp, the last shunted by a conductance gs. Resistor and shunt carry Nyquist noise at th = k_B·T. The capacitor voltage x and inductor current y have drifts Ax, Ay and diffusion coefficients Dx, Dy. Time reversal keeps x and flips y.

A step of duration dt with midpoint (x, y) and displacement (dx, dy) is taken to have a Gaussian weight with exponent fwd; bwd is the exponent of the reversed step, with midpoint (x, −y) and displacement (−dx, dy). Both omit the common drift-divergence term.

The stationary density is taken to be the Gaussian centred at voltage ws and current js. Up to a shared constant, lp and lm are its logarithms at (x, y) and (x, −y). Their difference ψ defines the entropy contribution S₃ = −k_B·Δψ.
-/

open Real

namespace TimeReversalAndTheOddCurrent

/-- The Gaussian exponents of a step and of its time reverse differ by the work of the source, vs·y·dt, less the gain in stored energy, cp·x·dx + l·y·dy, all divided by th. -/
theorem forward_minus_reversed_exponent_eq_heat_over_thermal_energy (x y dx dy l cp rs gs th vs dt Dx Dy bwd Ax Ay fwd : ℝ) (hl : 0 < l) (hcp : 0 < cp)
    (hrs : 0 < rs) (hgs : 0 < gs) (hth : 0 < th) (hvs : 0 < vs) (hdt : 0 < dt)
    (eDx : Dx = th * gs / cp ^ 2) (eDy : Dy = th * rs / l ^ 2)
    (ebwd : bwd = (-(((-dx) - ((-y) - gs * x) / cp * dt) ^ 2 / Dx + (dy - (vs - x - rs * (-y)) / l * dt) ^ 2 / Dy)) / (4 * dt))
    (eAx : Ax = (y - gs * x) / cp) (eAy : Ay = (vs - x - rs * y) / l)
    (efwd : fwd = (-((dx - Ax * dt) ^ 2 / Dx + (dy - Ay * dt) ^ 2 / Dy)) / (4 * dt)) :
    fwd - bwd = (vs * y * dt - cp * x * dx - l * y * dy) / th := by
  subst efwd eAy eAx ebwd eDy eDx
  field_simp
  ring

/-- The logarithm of the stationary Gaussian at (x, y) minus its logarithm at the reversed current, (x, −y), is ψ = 2·l·js·y/th. -/
theorem stationary_log_asymmetry_linear_in_current (x y l cp rs gs th vs ws js lm lp : ℝ) (hl : 0 < l) (hcp : 0 < cp) (hrs : 0 < rs)
    (hgs : 0 < gs) (hth : 0 < th) (hvs : 0 < vs) (ews : ws = vs / (1 + rs * gs))
    (ejs : js = gs * ws)
    (elm : lm = (-(cp * (x - vs / (1 + rs * gs)) ^ 2 + l * ((-y) - gs * (vs / (1 + rs * gs))) ^ 2)) / (2 * th))
    (elp : lp = (-(cp * (x - ws) ^ 2 + l * (y - js) ^ 2)) / (2 * th)) :
    lp - lm = 2 * l * js * y / th := by
  subst elp elm ejs ews
  ring

/-- The derivative of the asymmetry ψ with respect to the current, multiplied by −th and by the drift Ay of the current, equals 2·(rs·js·(y − js) + gs·ws·(x − ws)). This is the cross term in the Joule heating between the steady values js, ws and the deviations from them. -/
theorem asymmetry_drift_eq_joule_cross_term (x y l cp rs gs th vs Ay ws js : ℝ) (hl : 0 < l) (hcp : 0 < cp) (hrs : 0 < rs)
    (hgs : 0 < gs) (hth : 0 < th) (hvs : 0 < vs) (eAy : Ay = (vs - x - rs * y) / l)
    (ews : ws = vs / (1 + rs * gs)) (ejs : js = gs * ws) :
    (-th) * Ay * deriv (fun y ↦ (-(cp * (x - vs / (1 + rs * gs)) ^ 2 + l * (y - gs * (vs / (1 + rs * gs))) ^ 2)) / (2 * th) - (-(cp * (x - vs / (1 + rs * gs)) ^ 2 + l * ((-y) - gs * (vs / (1 + rs * gs))) ^ 2)) / (2 * th)) y = 2 * (rs * js * (y - js) + gs * ws * (x - ws)) := by
  subst ejs ews eAy
  have hder : HasDerivAt (fun y ↦ (-(cp * (x - vs / (1 + rs * gs)) ^ 2 + l * (y - gs * (vs / (1 + rs * gs))) ^ 2)) / (2 * th) - (-(cp * (x - vs / (1 + rs * gs)) ^ 2 + l * ((-y) - gs * (vs / (1 + rs * gs))) ^ 2)) / (2 * th)) _ y :=
    ((((((hasDerivAt_id' _).sub_const (gs * (vs / (1 + rs * gs)))).fun_pow 2).const_mul l).const_add (cp * (x - vs / (1 + rs * gs)) ^ 2)).fun_neg.div_const (2 * th)).fun_sub ((((((hasDerivAt_id' _).fun_neg.sub_const (gs * (vs / (1 + rs * gs)))).fun_pow 2).const_mul l).const_add (cp * (x - vs / (1 + rs * gs)) ^ 2)).fun_neg.div_const (2 * th))
  rw [hder.deriv]
  grind

end TimeReversalAndTheOddCurrent
